import Mathlib

/-!
# Minimum-work protocol of an overdamped torsion pendulum

A torsion pendulum without inertia has stiffness kk, drag coefficient γ and relaxation time ta = γ/kk. The wire's upper end is turned through angles λ from 0 to lf in duration tf. The mean bob angle u obeys ta·du/dt + u = λ with u(0) = 0; time t is written tt.

The following formulas are taken as premises. The minimum-work protocol is lstar = vv·(tt + ta), with slope vv = lf/(tf + 2·ta), mean angle ustar = vv·tt, jump height hstar = lf·ta/(tf + 2·ta) and mean work Wstar = kk·ta·lf²/(tf + 2·ta).

The linear ramp lfam begins and ends with jumps of height hx. Its mean angle is ufam, and shape is the deviation ufam − ustar per unit of hx − hstar. A scan of hx has step q1. tA and tB are two durations.
-/

open Real

namespace MinimumWorkProtocolOfAnOverdamped

/-- The linear mean angle ustar satisfies the relaxation equation ta·du/dt + u = λ for the protocol λ = lstar. -/
theorem optimal_mean_angle_solves_relaxation_equation (tt tf ta lf vv lstar ustar : ℝ) (htt : 0 < tt) (htf : 0 < tf) (hta : 0 < ta)
    (hlf : 0 < lf) (evv : vv = lf / (tf + 2 * ta)) (elstar : lstar = vv * (tt + ta))
    (eustar : ustar = vv * tt) :
    ta * deriv (fun tt ↦ lf / (tf + 2 * ta) * tt) tt + ustar = lstar := by
  subst eustar elstar evv
  have hder : HasDerivAt (fun tt ↦ lf / (tf + 2 * ta) * tt) _ tt :=
    (hasDerivAt_id' _).const_mul (lf / (tf + 2 * ta))
  rw [hder.deriv]
  ring

/-- The mean angle u = lf·t/(tf + 2·ta), whose slope is constant, satisfies the natural boundary condition 2·ta·du/dt = lf − u(tf). -/
theorem optimal_mean_angle_meets_natural_boundary_condition (tt tf ta lf : ℝ) (htt : 0 < tt) (htf : 0 < tf) (hta : 0 < ta) (hlf : 0 < lf) :
    2 * ta * deriv (fun tt ↦ lf / (tf + 2 * ta) * tt) tt = lf - lf / (tf + 2 * ta) * tf := by
  have hder : HasDerivAt (fun tt ↦ lf / (tf + 2 * ta) * tt) _ tt :=
    (hasDerivAt_id' _).const_mul (lf / (tf + 2 * ta))
  rw [hder.deriv]
  field_simp
  ring

/-- At time 0 the ramp of the minimum-work protocol has the value hstar, so the initial jump from angle 0 has height hstar. -/
theorem initial_jump_eq_hstar (tf ta lf hstar : ℝ) (htf : 0 < tf) (hta : 0 < ta) (hlf : 0 < lf)
    (ehstar : hstar = lf * ta / (tf + 2 * ta)) :
    lf / (tf + 2 * ta) * (0 + ta) = hstar := by
  subst ehstar
  ring

/-- At time tf the ramp of the minimum-work protocol lies below lf by hstar, so the final jump also has height hstar. -/
theorem final_jump_eq_hstar (tf ta lf hstar : ℝ) (htf : 0 < tf) (hta : 0 < ta) (hlf : 0 < lf)
    (ehstar : hstar = lf * ta / (tf + 2 * ta)) :
    lf - lf / (tf + 2 * ta) * (tf + ta) = hstar := by
  subst ehstar
  field_simp
  ring

/-- The mean angle ufam = ustar + (hx − hstar)·shape, with shape = (1 + 2·ta/tf)·(1 − exp(−t/ta)) − 2·t/tf, satisfies ta·du/dt + u = λ for the ramp λ = lfam with jumps of height hx. -/
theorem ramp_response_solves_relaxation_equation (tt tf ta lf hx lfam hstar shape vv ustar ufam : ℝ) (htt : 0 < tt) (htf : 0 < tf)
    (hta : 0 < ta) (hlf : 0 < lf) (hhx : 0 < hx)
    (elfam : lfam = hx + (lf - 2 * hx) * tt / tf) (ehstar : hstar = lf * ta / (tf + 2 * ta))
    (eshape : shape = (1 + 2 * ta / tf) * (1 - exp ((-tt) / ta)) - 2 * tt / tf)
    (evv : vv = lf / (tf + 2 * ta)) (eustar : ustar = vv * tt)
    (eufam : ufam = ustar + (hx - hstar) * shape) :
    ta * deriv (fun tt ↦ lf / (tf + 2 * ta) * tt + (hx - lf * ta / (tf + 2 * ta)) * ((1 + 2 * ta / tf) * (1 - exp ((-tt) / ta)) - 2 * tt / tf)) tt + ufam = lfam := by
  subst eufam eustar evv eshape ehstar elfam
  have hder : HasDerivAt (fun tt ↦ lf / (tf + 2 * ta) * tt + (hx - lf * ta / (tf + 2 * ta)) * ((1 + 2 * ta / tf) * (1 - exp ((-tt) / ta)) - 2 * tt / tf)) _ tt :=
    ((hasDerivAt_id' _).const_mul (lf / (tf + 2 * ta))).fun_add ((((((hasDerivAt_id' _).fun_neg.div_const ta).exp.const_sub 1).const_mul (1 + 2 * ta / tf)).fun_sub (((hasDerivAt_id' _).const_mul 2).div_const tf)).const_mul (hx - lf * ta / (tf + 2 * ta)))
  rw [hder.deriv]
  field_simp
  ring

/-- The function shape, which describes the deviation of the mean angle from ustar, is zero at time 0. This is stated as shape + 1 = 1. -/
theorem response_deviation_vanishes_at_start (tf ta : ℝ) (htf : 0 < tf) (hta : 0 < ta) :
    (1 + 2 * ta / tf) * (1 - exp ((-0) / ta)) - 2 * 0 / tf + 1 = 1 := by
  norm_num

/-- The energy kk·(q1/2)² belonging to half a scan step, divided by the minimum work Wstar, equals (tf/ta + 2)·(q1/(2·lf))². -/
theorem relative_scan_bound_eq (tf ta kk lf q1 Wstar : ℝ) (htf : 0 < tf) (hta : 0 < ta) (hkk : 0 < kk) (hlf : 0 < lf)
    (hq1 : 0 < q1) (eWstar : Wstar = kk * ta * lf ^ 2 / (tf + 2 * ta)) :
    kk * (q1 / 2) ^ 2 / Wstar = (tf / ta + 2) * (q1 / (2 * lf)) ^ 2 := by
  subst eWstar
  field_simp

/-- The quantity lf²/Wstar is a linear function of the duration tf, with slope 1/(kk·ta), the inverse drag coefficient, and intercept 2/kk. -/
theorem inverse_minimum_work_linear_in_duration (tf ta kk lf Wstar : ℝ) (htf : 0 < tf) (hta : 0 < ta) (hkk : 0 < kk) (hlf : 0 < lf)
    (eWstar : Wstar = kk * ta * lf ^ 2 / (tf + 2 * ta)) :
    lf ^ 2 / Wstar = tf / (kk * ta) + 2 / kk := by
  subst eWstar
  field_simp

/-- Let r = (tB + 2·ta)/(tA + 2·ta), the ratio of the minimum work at duration tA to that at duration tB. If r ≠ 1, the relaxation time is ta = (tB − r·tA)/(2·(r − 1)). -/
theorem relaxation_time_from_work_ratio (ta tA tB : ℝ) (hta : 0 < ta) (htA : 0 < tA) (htB : 0 < tB)
    (hne : 2 * ((tB + 2 * ta) / (tA + 2 * ta) - 1) ≠ 0) :
    (tB - (tB + 2 * ta) / (tA + 2 * ta) * tA) / (2 * ((tB + 2 * ta) / (tA + 2 * ta) - 1)) = ta := by
  grind

/-- At fixed lf and tf, the derivative of the optimal jump height lf·ta/(tf + 2·ta) with respect to the relaxation time ta is lf·tf/(tf + 2·ta)². -/
theorem deriv_optimal_jump_wrt_relaxation_time (tf ta lf : ℝ) (htf : 0 < tf) (hta : 0 < ta) (hlf : 0 < lf) :
    deriv (fun ta ↦ lf * ta / (tf + 2 * ta)) ta = lf * tf / (tf + 2 * ta) ^ 2 := by
  have hder : HasDerivAt (fun ta ↦ lf * ta / (tf + 2 * ta)) _ ta :=
    ((hasDerivAt_id' _).const_mul lf).fun_div (((hasDerivAt_id' _).const_mul 2).const_add tf) (by positivity)
  rw [hder.deriv]
  ring

end MinimumWorkProtocolOfAnOverdamped
